import Mathlib

/-!
# Operation counts for the table method for multideterminant ratios

Ratios of Slater determinants to a reference are evaluated as minors of the table A⁻¹V, where A and V hold reference and virtual orbital values at the electron positions. Costs, taken as premises, count multiplications and divisions per one-electron move. Nn is the number of electrons of one spin, Mm of virtual orbitals, and Sg of strings (orbital choices, reference included); all are treated as real. A minor of rank k≥1 costs (k³+2k)/3−1, and dg is the mean minor cost per string. The gain is the direct cost 2·Nn²·Sg (one inverse update per string) divided by the table cost 2·Nn·(Nn+Mm)+Sg·dg. A minor costs as much as an inverse update when k³+2k=x³, where x=(6·Nn²+3)^(1/3). When only a fraction f of proposed moves is accepted, the table route pays q=2·Nn·(Mm+1)+Sg·dg per proposal and another 2·Nn·(Nn−1) per acceptance.
-/

open Real

namespace OperationCountsForTheTableMethod

/-- The counts 2·Nn for the new-to-old reference determinant ratio and the moved electron's column of the inverse, 2·Nn for each of the other Nn−1 columns, and 2·Nn·Mm for the table update add up to 2·Nn·(Nn+Mm). -/
theorem fixed_cost_of_table_update (Nn Mm : ℝ) (hNn : 0 < Nn) (hMm : 0 < Mm) :
    2 * Nn + (Nn - 1) * 2 * Nn + 2 * Nn * Mm = 2 * Nn * (Nn + Mm) := by
  ring

/-- At fixed Nn, Mm and dg, the derivative of the gain with respect to the number of strings Sg, taken at Sg = 0, is Nn/(Nn+Mm). -/
theorem gain_slope_for_short_string_list (Nn Mm dg : ℝ) (hNn : 0 < Nn) (hMm : 0 < Mm) (hdg : 0 < dg)
    (hne : 2 * Nn * (Nn + Mm) + 0 * dg ≠ 0) :
    deriv (fun Sg ↦ 2 * Nn ^ 2 * Sg / (2 * Nn * (Nn + Mm) + Sg * dg)) 0 = Nn / (Nn + Mm) := by
  have hder : HasDerivAt (fun Sg ↦ 2 * Nn ^ 2 * Sg / (2 * Nn * (Nn + Mm) + Sg * dg)) _ 0 :=
    ((hasDerivAt_id' _).const_mul (2 * Nn ^ 2)).fun_div (((hasDerivAt_id' _).mul_const dg).const_add (2 * Nn * (Nn + Mm))) (by positivity)
  rw [hder.deriv]
  field_simp
  ring

/-- For the reference plus all single excitations, with 1+Nn·Mm strings and zero mean minor cost, the gain equals Nn·(1+Nn·Mm)/(Nn+Mm). -/
theorem gain_for_single_excitations (Nn Mm : ℝ) (hNn : 0 < Nn) (hMm : 0 < Mm)
    (hne : 2 * Nn * (Nn + Mm) + (1 + Nn * Mm) * 0 ≠ 0) :
    2 * Nn ^ 2 * (1 + Nn * Mm) / (2 * Nn * (Nn + Mm) + (1 + Nn * Mm) * 0) = Nn * (1 + Nn * Mm) / (Nn + Mm) := by
  field_simp
  ring

/-- For x > 0, the approximate crossover rank k = x − 2/(3x) leaves the residual k³ + 2k − x³ = −8/(27x³) in the condition that a minor costs as much as an inverse update. -/
theorem residual_of_approximate_crossover_rank (x : ℝ) (hx : 0 < x) :
    (x - 2 / (3 * x)) ^ 3 + 2 * (x - 2 / (3 * x)) - x ^ 3 = (-8) / (27 * x ^ 3) := by
  field_simp
  ring

/-- With rejected proposals, the gain is the direct cost Sg·(Nn+f·(2·Nn²−Nn)) divided by the table cost q+2·Nn·(Nn−1)·f. Its derivative with respect to the accepted fraction f at f = 0 is (Sg·Nn/q)·(2·Nn−1−2·Nn·(Nn−1)/q). -/
theorem gain_slope_at_zero_acceptance (Nn Sg q : ℝ) (hNn : 0 < Nn) (hSg : 0 < Sg) (hq : 0 < q)
    (hne : q + 2 * Nn * (Nn - 1) * 0 ≠ 0) :
    deriv (fun f ↦ Sg * (Nn + f * (2 * Nn ^ 2 - Nn)) / (q + 2 * Nn * (Nn - 1) * f)) 0 = Sg * Nn / q * (2 * Nn - 1 - 2 * Nn * (Nn - 1) / q) := by
  have hder : HasDerivAt (fun f ↦ Sg * (Nn + f * (2 * Nn ^ 2 - Nn)) / (q + 2 * Nn * (Nn - 1) * f)) _ 0 :=
    ((((hasDerivAt_id' _).mul_const (2 * Nn ^ 2 - Nn)).const_add Nn).const_mul Sg).fun_div (((hasDerivAt_id' _).const_mul (2 * Nn * (Nn - 1))).const_add q) (by positivity)
  rw [hder.deriv]
  field_simp
  ring

end OperationCountsForTheTableMethod
